import Mathlib

/-!
# Internal kinetic energy of a molecule in Radau and bond vectors

A molecule has a central atom of mass mz at r₀ and satellites of masses mᵢ, with total mass mₛ and centre of mass D. Satellite positions are measured from r₀ + (1 − g)(D − r₀). With conjugate momenta Pᵢ, the internal kinetic energy is Σ Pᵢ²/(2mᵢ) + ½κ(Σ Pᵢ)², where κ = g²/mz − (1 − g²)/mₛ. Taking g = √(mz/(mz + mₛ)) makes κ vanish and gives Radau vectors; g = 1 gives bond vectors.

In the first theorem, two satellites each have mass ma, and their Radau vectors have lengths ra and rb. The total angular momentum is zero: the vectors carry Lz and −Lz and rotate in the molecular plane with angular velocities Lz/(ma·ra²) and −Lz/(ma·rb²). The difference, Θ′, is the time derivative of the angle between them. In the second theorem, ma, mb and mc are the masses of three satellites.
-/

open Real

namespace InternalKineticEnergyOfAMolecule

/-- For two satellites of equal mass ma whose Radau vectors carry angular momenta Lz > 0 and −Lz, the angular kinetic energy equals ½·ma·ra²·rb²·Θ′²/(ra² + rb²), where Θ′ = (Lz/ma)(1/ra² + 1/rb²). -/
theorem angular_kinetic_energy_in_terms_of_radau_angle_rate (ma ra rb Lz : ℝ) (hma : 0 < ma) (hra : 0 < ra) (hrb : 0 < rb) (hLz : 0 < Lz) :
    ma * (ra ^ 2 * (Lz / (ma * ra ^ 2)) ^ 2 + rb ^ 2 * (Lz / (ma * rb ^ 2)) ^ 2) / 2 = ma / 2 * ra ^ 2 * rb ^ 2 / (ra ^ 2 + rb ^ 2) * (Lz / ma * (1 / ra ^ 2 + 1 / rb ^ 2)) ^ 2 := by
  field_simp
  ring

/-- For three satellites and g = 1, the choice that gives bond vectors, the momentum coupling coefficient κ equals 1/mz, the inverse mass of the central atom. -/
theorem bond_vector_coupling_coefficient_eq_inverse_central_mass (mz ma mb mc : ℝ) (hmz : 0 < mz) (hma : 0 < ma) (hmb : 0 < mb) (hmc : 0 < mc) :
    1 ^ 2 / mz - (1 - 1 ^ 2) / (ma + mb + mc) = 1 / mz := by
  ring

end InternalKineticEnergyOfAMolecule
